import Mathlib

/-!
# Cyclotrimerization of cyanate esters: finite structures and mean functionality

Cyanate ester monomers cure by cyclotrimerization: three cyanate groups close one triazine ring. All groups are equally reactive, ring partners are drawn at random from all groups, every reacted group sits in a ring, and finite molecules contain no other closed loops. The system is infinitely large.

For a dicyanate, with two groups per monomer, p is the conversion, the fraction of cyanate groups that have reacted, and w is the probability that the structure found by looking outward through a chosen group is finite. It satisfies w = 1 − p + p w².

For a resin of two kinds of molecules, x is the fraction of molecules that carry a cyanate groups each, and the remaining fraction 1 − x carry b groups each.
-/

open Real

namespace CyclotrimerizationOfCyanateEstersFiniteStructures

/-- For the dicyanate equation w = 1 − p + p w², the right-hand side minus the left-hand side factorizes into w − 1 and p w − (1 − p). -/
theorem dicyanate_finiteness_equation_factorization (p w : ℝ) (hp : 0 < p) (hw : 0 < w) :
    (w - 1) * (p * w - (1 - p)) = p * w ^ 2 - w + 1 - p := by
  ring

/-- In a mixture of two kinds of molecules, the mean functionality taken over groups equals the mean taken over molecules plus the variance of the functionality over molecules divided by that mean. -/
theorem group_mean_functionality_eq_mean_add_variance_div_mean (x a b : ℝ) (hx : 0 < x) (ha : 0 < a) (hb : 0 < b) (hne : x * a + (1 - x) * b ≠ 0) :
    (x * a ^ 2 + (1 - x) * b ^ 2) / (x * a + (1 - x) * b) = x * a + (1 - x) * b + x * (1 - x) * (a - b) ^ 2 / (x * a + (1 - x) * b) := by
  field_simp
  ring

end CyclotrimerizationOfCyanateEstersFiniteStructures
